import Mathlib

/-!
# Growth rate on a masked wafer: diffusion conductance and response to the open fraction

A dilute precursor with diffusion coefficient Ds diffuses steadily through a stagnant layer of thickness ds, from a reservoir at concentration Cb to a masked wafer at height z = 0. It reacts only in finely spaced windows, at first order with rate constant ks. The mean open fraction is fs, and Das = fs·ks·ds/Ds is the Damköhler number. For a uniform pattern the surface concentration, proportional to the growth rate, is Cb/(1 + Das). A unit surface concentration ripple of wavenumber qs has the height profile sinh(qs·(ds − z))/sinh(qs·ds). The layer's conductance is Gs = Ds·qs·coth(qs·ds). To first order, a ripple ε·cos(qs·x) in open fraction along the wafer changes the relative growth rate by −ε·X1·cos(qs·x), with X1 = ks/(Gs + fs·ks). The long-period counterpart of X1 is X0 = ks/(Ds/ds + fs·ks).
-/

open Real

namespace GrowthRateOnAMaskedWafer

/-- For a concentration ripple of unit amplitude at the wafer, the amplitude of the diffusive flux away from the wafer, −Ds times the z-derivative of the profile at z = 0, equals the conductance Gs = Ds·qs·coth(qs·ds). -/
theorem unit_ripple_flux_eq_conductance (qs ds Ds Gs : ℝ) (hqs : 0 < qs) (hds : 0 < ds) (hDs : 0 < Ds)
    (eGs : Gs = Ds * qs / tanh (qs * ds)) :
    (-Ds) * deriv (fun z ↦ sinh (qs * (ds - z)) / sinh (qs * ds)) 0 = Gs := by
  subst eGs
  have hder : HasDerivAt (fun z ↦ sinh (qs * (ds - z)) / sinh (qs * ds)) _ 0 :=
    (((hasDerivAt_id' _).const_sub ds).const_mul qs).sinh.div_const (sinh (qs * ds))
  rw [hder.deriv]
  simp only [Real.sinh_eq, Real.cosh_eq, Real.tanh_eq_sinh_div_cosh]
  field_simp
  ring

/-- For a uniform pattern, minus the derivative of the logarithm of the surface concentration with respect to the open fraction fs equals (ks·ds/Ds)/(1 + Das). -/
theorem neg_deriv_log_surface_concentration_wrt_open_fraction (ds Ds ks fs Cb Das : ℝ) (hds : 0 < ds) (hDs : 0 < Ds) (hks : 0 < ks) (hfs : 0 < fs)
    (hCb : 0 < Cb) (eDas : Das = fs * ks * ds / Ds) :
    -deriv (fun fs ↦ log (Cb / (1 + fs * ks * ds / Ds))) fs = ks * ds / Ds / (1 + Das) := by
  subst eDas
  have hder : HasDerivAt (fun fs ↦ log (Cb / (1 + fs * ks * ds / Ds))) _ fs :=
    ((hasDerivAt_const _ Cb).fun_div (((((hasDerivAt_id' _).mul_const ks).mul_const ds).div_const Ds).const_add 1) (by positivity)).log (by positivity)
  rw [hder.deriv]
  field_simp
  ring

/-- The ratio of the long-period response X0 to the response X1 at wavenumber qs equals 1 + (qs·ds·coth(qs·ds) − 1)/(1 + Das). -/
theorem ratio_of_long_period_to_finite_period_response (qs ds Ds ks fs Das X0 Gs X1 : ℝ) (hqs : 0 < qs) (hds : 0 < ds) (hDs : 0 < Ds)
    (hks : 0 < ks) (hfs : 0 < fs) (eDas : Das = fs * ks * ds / Ds)
    (eX0 : X0 = ks / (Ds / ds + fs * ks)) (eGs : Gs = Ds * qs / tanh (qs * ds))
    (eX1 : X1 = ks / (Gs + fs * ks)) :
    X0 / X1 = 1 + (qs * ds / tanh (qs * ds) - 1) / (1 + Das) := by
  subst eX1 eGs eX0 eDas
  field_simp
  ring

end GrowthRateOnAMaskedWafer
